import Mathlib

/-!
# Reflection zeros and absorption band of a resistive sheet on a metal-backed spacer

A plane wave in vacuum falls normally on a resistive sheet covering a lossless, nonmagnetic spacer of thickness d, backed by a perfect conductor. The spacer's constant refractive index is nn; gg and gl both denote the sheet conductance times the vacuum impedance. The theorems are algebraic steps based on the following formulas.

With vacuum wavenumber k, θ = nn·k·d and w = exp(2iθ), the reflection coefficient is
r = −[(nn−1+gg)+(nn+1−gg)w]/[(nn+1+gg)+(nn−1−gg)w].
For nn ≥ 1 and conductance 0 < gl < 1, it vanishes at w = −exp(−b), where exp(b) = (nn+1−gl)/(nn−1+gl).

For real k and v = nn·cot θ, the reflectance is |r|² = ((1−gg)²+v²)/((1+gg)²+v²) and the absorptance is 1−|r|². The largest tolerated |r| is rr. For 0 < rr < 1, the absorption band |r| ≤ rr is given by v² ≤ u², with band parameter u² = (rr²(1+gg)²−(1−gg)²)/(1−rr²).
-/

open Real

namespace ReflectionZerosAndAbsorptionBandOf

/-- In the numerator of r, the square of the coefficient of w, nn+1−gg, minus the square of the constant term, nn−1+gg, equals 4·nn·(1−gg). -/
theorem reflection_numerator_coefficients_sq_difference (nn gg : ℝ) (hnn : 0 < nn) (hgg : 0 < gg) :
    (nn + 1 - gg) ^ 2 - (nn - 1 + gg) ^ 2 = 4 * nn * (1 - gg) := by
  ring

/-- For the ratio exp(b) = (nn+1−gl)/(nn−1+gl) that locates the reflection zeros, the quotient (exp(b)−1)/(exp(b)+1) equals (1−gl)/nn, provided the denominators are nonzero. -/
theorem zero_location_ratio_eq_one_sub_conductance_div_index (nn gl : ℝ) (hnn : 0 < nn) (hgl : 0 < gl) (hne : (nn + 1 - gl) / (nn - 1 + gl) + 1 ≠ 0)
    (hne1 : nn - 1 + gl ≠ 0) :
    ((nn + 1 - gl) / (nn - 1 + gl) - 1) / ((nn + 1 - gl) / (nn - 1 + gl) + 1) = (1 - gl) / nn := by
  grind

/-- For positive gg and v, the absorptance, one minus the reflectance, equals 4·gg/((1+gg)²+v²). -/
theorem sheet_absorptance_formula (gg v : ℝ) (hgg : 0 < gg) (hv : 0 < v) :
    1 - ((1 - gg) ^ 2 + v ^ 2) / ((1 + gg) ^ 2 + v ^ 2) = 4 * gg / ((1 + gg) ^ 2 + v ^ 2) := by
  field_simp
  ring

/-- Completing the square in the conductance gg, the band parameter u² equals 4·rr²/(1−rr²)² minus the square of the difference between gg and (1+rr²)/(1−rr²). -/
theorem band_parameter_completed_square (gg rr : ℝ) (hgg : 0 < gg) (hrr : 0 < rr) (hne : 1 - rr ^ 2 ≠ 0)
    (hne1 : (1 - rr ^ 2) ^ 2 ≠ 0) :
    (rr ^ 2 * (1 + gg) ^ 2 - (1 - gg) ^ 2) / (1 - rr ^ 2) = 4 * rr ^ 2 / (1 - rr ^ 2) ^ 2 - (gg - (1 + rr ^ 2) / (1 - rr ^ 2)) ^ 2 := by
  field_simp
  ring

/-- As a quadratic in the conductance gg, the band parameter u² factors into the product of gg − (1−rr)/(1+rr) and (1+rr)/(1−rr) − gg. -/
theorem band_parameter_factorization (gg rr : ℝ) (hgg : 0 < gg) (hrr : 0 < rr) (hne : 1 - rr ^ 2 ≠ 0) (hne1 : 1 - rr ≠ 0) :
    (rr ^ 2 * (1 + gg) ^ 2 - (1 - gg) ^ 2) / (1 - rr ^ 2) = (gg - (1 - rr) / (1 + rr)) * ((1 + rr) / (1 - rr) - gg) := by
  field_simp
  ring

end ReflectionZerosAndAbsorptionBandOf
